import Mathlib

/-!
# Spin-dependent recombination and current at Pb0 centres

At Pb0 centres in a silicon diode, electrons and neutral centres form pairs with unpolarized, uncorrelated spins, without spin coupling or relaxation. Pairs dissociate at rate d from every spin state; singlets also recombine at rate r. The Larmor angular frequencies of the two spins differ by q, which couples the singlet and T₀ populations at rate kap. The steady-state singlet population without irradiation, divided by the pair formation rate, is nS; its formula is a premise. Irradiation is taken to randomize all four spin states, so that a fraction r/(r + 4d) of pairs recombines.

For the current, al is the ratio, without irradiation, of the electron capture rate per neutral centre to the hole capture rate per negative centre. Resonance multiplies the electron capture rate by 1 + u and leaves the hole capture rate unchanged. Carrier emission is omitted.
-/

open Real

namespace SpinDependentRecombinationAndCurrentAt

/-- The recombination rate with fully randomized spins, divided by the rate without irradiation, is the product of 1 + r/(r + 4d) and a factor that depends on the Larmor frequency difference q. -/
theorem recombination_ratio_at_finite_larmor_difference (r d q kap nS : ℝ) (hr : 0 < r) (hd : 0 < d) (hq : 0 < q)
    (ekap : kap = q ^ 2 / (r + 2 * d))
    (enS : nS = (d + 2 * kap) / (4 * (d * (r + d) + q ^ 2))) :
    r / (r + 4 * d) / (r * nS) = (1 + r / (r + 4 * d)) * (1 + r * d / 2 / (q ^ 2 + d * (r + 2 * d) / 2)) := by
  subst enS ekap
  field_simp
  ring

/-- If the electron capture rate rises by the relative amount u at a fixed hole capture rate, the steady-state recombination current rises by the relative amount u/(1 + al·(1 + u)). -/
theorem relative_current_change_of_electron_capture_change (u al : ℝ) (hu : 0 < u) (hal : 0 < al) :
    (1 + u) * al / ((1 + u) * al + 1) / (al / (al + 1)) - 1 = u / (1 + al * (1 + u)) := by
  field_simp
  ring

end SpinDependentRecombinationAndCurrentAt
